import Mathlib

/-!
# Current ratio and Field's index in a Haring–Blum cell

In a Haring–Blum cell, two cathodes of equal area sit at distances L₁ (near) and L₂ (far) from an unpolarized anode, both at the same voltage below it. Each arm is insulated, has the cross-section of its cathode and carries a uniform current density through electrolyte of conductivity κ. The cathodes polarize with a constant area-specific resistance r.

The symbols are the distance ratio p = L₂/L₁, the Wagner number w = κr/L₁, and mr, the current density at the near cathode divided by that at the far one. The voltage balances of the two arms give mr = (p + w)/(1 + w), which enters as a hypothesis. Field's index, as a fraction and not in percent, is (p − mr)/(p + mr − 2).
-/

open Real

namespace CurrentRatioAndFieldSIndex

/-- Field's index, as a fraction, equals w/(2 + w) and so does not depend on the distance ratio p, provided that its denominator is not zero. -/
theorem field_index_eq_of_current_ratio (p w mr : ℝ) (hp : 0 < p) (hw : 0 < w) (hne : p + mr - 2 ≠ 0)
    (emr : mr = (p + w) / (1 + w)) :
    (p - mr) / (p + mr - 2) = w / (2 + w) := by
  subst emr
  grind

/-- The local scaling exponent of Field's index w/(2 + w) with respect to the Wagner number, w times the derivative of the index's logarithm with respect to w, is 2/(2 + w). -/
theorem field_index_local_scaling_exponent (w : ℝ) (hw : 0 < w) :
    w * deriv (fun w ↦ log (w / (2 + w))) w = 2 / (2 + w) := by
  have hder : HasDerivAt (fun w ↦ log (w / (2 + w))) _ w :=
    ((hasDerivAt_id' _).fun_div ((hasDerivAt_id' _).const_add 2) (by positivity)).log (by positivity)
  rw [hder.deriv]
  field_simp
  ring

/-- The near-to-far current ratio is 1 plus the excess (p − 1)/(1 + w). -/
theorem current_ratio_eq_one_add_excess (p w mr : ℝ) (hp : 0 < p) (hw : 0 < w) (emr : mr = (p + w) / (1 + w)) :
    mr = 1 + (p - 1) / (1 + w) := by
  subst emr
  field_simp
  ring

/-- The near-to-far current ratio is the product of p/(1 + w), which is proportional to the distance ratio, and the correction factor 1 + w/p. -/
theorem current_ratio_eq_proportional_form_mul_correction (p w mr : ℝ) (hp : 0 < p) (hw : 0 < w) (emr : mr = (p + w) / (1 + w)) :
    mr = p / (1 + w) * (1 + w / p) := by
  subst emr
  field_simp

end CurrentRatioAndFieldSIndex
